import Mathlib

/-!
# Memory window of a ferroelectric transistor with trapped interface charge

A gate stack consists of gate metal, ferroelectric, interlayer and semiconductor. The ferroelectric is uniformly polarised, charge is trapped at its interface with the interlayer, and neither layer holds volume charge. Polarisation and trapped charge stay fixed during a read.

P is the magnitude of the switchable polarisation, with +P pointing towards the semiconductor, and sig is the trapped charge per area. A positive write pulse leaves +P and sig = −s, a negative one −P and sig = +s.

tF and tI are the thicknesses of ferroelectric and interlayer, eF and eI their absolute permittivities (eF for the background response). Q is the semiconductor charge per area, psi the surface potential at Q, and VG the gate voltage. V0 is the flat-band gate voltage without polarisation and trapped charge. Vth is the threshold, defined by Q = 0. MWs is the memory window, the threshold after the negative write minus that after the positive write.
-/

open Real

namespace MemoryWindowOfAFerroelectricTransistor

/-- When the semiconductor charge and the surface potential are zero, the expression for the gate voltage reduces to the threshold V0 − (P + sig)·tF/eF. -/
theorem gate_voltage_at_zero_charge_eq_threshold (P eF eI tF tI V0 sig Vth : ℝ) (hP : 0 < P) (heF : 0 < eF) (heI : 0 < eI) (htF : 0 < tF)
    (htI : 0 < tI) (eVth : Vth = V0 - (P + sig) * tF / eF) :
    V0 + 0 - 0 * tI / eI - (P + sig + 0) * tF / eF = Vth := by
  subst eVth
  ring

/-- The threshold after the negative write minus the threshold after the positive write equals 2(P − s)·tF/eF. -/
theorem threshold_difference_eq_memory_window (P s eF tF V0 MWs : ℝ) (hP : 0 < P) (hs : 0 < s) (heF : 0 < eF) (htF : 0 < tF)
    (eMWs : MWs = 2 * (P - s) * tF / eF) :
    V0 - ((-P) + s) * tF / eF - (V0 - (P + (-s)) * tF / eF) = MWs := by
  subst eMWs
  ring

/-- At the same semiconductor charge Q and surface potential psi, the gate voltages of the two memory states differ by 2(P − s)·tF/eF. -/
theorem gate_voltage_difference_at_equal_charge_eq_memory_window (P s eF eI tF tI V0 psi Q MWs : ℝ) (hP : 0 < P) (hs : 0 < s) (heF : 0 < eF)
    (heI : 0 < eI) (htF : 0 < tF) (htI : 0 < tI) (eMWs : MWs = 2 * (P - s) * tF / eF) :
    V0 + psi - Q * tI / eI - ((-P) + s + Q) * tF / eF - (V0 + psi - Q * tI / eI - (P + (-s) + Q) * tF / eF) = MWs := by
  subst eMWs
  ring

/-- The gate voltage measured from the threshold of the same state equals psi − Q·(tI/eI + tF/eF), which contains neither the polarisation nor the trapped charge. -/
theorem gate_voltage_minus_threshold (P eF eI tF tI V0 psi Q sig VG Vth : ℝ) (hP : 0 < P) (heF : 0 < eF) (heI : 0 < eI)
    (htF : 0 < tF) (htI : 0 < tI)
    (eVG : VG = V0 + psi - Q * tI / eI - (P + sig + Q) * tF / eF)
    (eVth : Vth = V0 - (P + sig) * tF / eF) :
    VG - Vth = psi - Q * (tI / eI + tF / eF) := by
  subst eVth eVG
  ring

/-- The derivative of the memory window with respect to the trapped charge magnitude s, at constant polarisation, is −2·tF/eF. -/
theorem deriv_memory_window_wrt_trapped_charge (P s eF tF : ℝ) (hP : 0 < P) (hs : 0 < s) (heF : 0 < eF) (htF : 0 < tF) :
    deriv (fun s ↦ 2 * (P - s) * tF / eF) s = (-2) * tF / eF := by
  have hder : HasDerivAt (fun s ↦ 2 * (P - s) * tF / eF) _ s :=
    ((((hasDerivAt_id' _).const_sub P).const_mul 2).mul_const tF).div_const eF
  rw [hder.deriv]
  ring

/-- The derivative of the memory window with respect to the polarisation magnitude P, at constant trapped charge, is 2·tF/eF. -/
theorem deriv_memory_window_wrt_polarisation (P s eF tF : ℝ) (hP : 0 < P) (hs : 0 < s) (heF : 0 < eF) (htF : 0 < tF) :
    deriv (fun P ↦ 2 * (P - s) * tF / eF) P = 2 * tF / eF := by
  have hder : HasDerivAt (fun P ↦ 2 * (P - s) * tF / eF) _ P :=
    ((((hasDerivAt_id' _).sub_const s).const_mul 2).mul_const tF).div_const eF
  rw [hder.deriv]
  ring

end MemoryWindowOfAFerroelectricTransistor
